import Mathlib

/-!
# Stress relaxation in a bonded viscoelastic film

An isotropic film is bonded to a substrate, and its top face is free of stress. Its volume response is elastic with bulk modulus Kb. Its shear response is that of a Maxwell element with instantaneous shear modulus Gs and relaxation time tau. Strains are small.

M0 is the film's instantaneous equibiaxial modulus, and tb is the decay time of its in-plane stress at fixed in-plane strain. A free strip of the same material, held at constant length in uniaxial tension, has the stress decay time tus; nus is the instantaneous Poisson ratio.

In the last theorem the substrate is an elastic panel, free to bend, with thickness Hp and biaxial modulus Mp (Young modulus divided by one minus Poisson ratio). The film on it has thickness hq, much smaller than Hp, and tensile in-plane stress sg. The height z is measured from the panel's midplane towards the film.
-/

open Real

namespace StressRelaxationInABondedViscoelastic

/-- The relaxation time of the bonded film divided by that of the free strip equals 2(1 − nus), where nus is the instantaneous Poisson ratio. -/
theorem film_to_strip_relaxation_time_ratio (Kb Gs tau nus tb tus : ℝ) (hKb : 0 < Kb) (hGs : 0 < Gs) (htau : 0 < tau)
    (enus : nus = (3 * Kb - 2 * Gs) / (2 * (3 * Kb + Gs)))
    (etb : tb = tau * (1 + 4 * Gs / (3 * Kb))) (etus : tus = tau * (1 + Gs / (3 * Kb))) :
    tb / tus = 2 * (1 - nus) := by
  subst etus etb enus
  field_simp
  ring

/-- The product of the film's instantaneous equibiaxial modulus and its relaxation time equals 6·Gs·tau, whatever the bulk modulus. -/
theorem biaxial_modulus_mul_film_relaxation_time (Kb Gs tau M0 tb : ℝ) (hKb : 0 < Kb) (hGs : 0 < Gs) (htau : 0 < tau)
    (eM0 : M0 = 18 * Kb * Gs / (3 * Kb + 4 * Gs)) (etb : tb = tau * (1 + 4 * Gs / (3 * Kb))) :
    M0 * tb = 6 * Gs * tau := by
  subst etb eM0
  field_simp
  ring

/-- At the coated face, z = Hp/2, the linear strain profile −(sg·hq/(Mp·Hp))·(1 + 6z/Hp) of the panel takes the value −4·sg·hq/(Mp·Hp). -/
theorem panel_strain_at_coated_face (sg hq Hp Mp : ℝ) (hsg : 0 < sg) (hhq : 0 < hq) (hHp : 0 < Hp) (hMp : 0 < Mp) :
    (-(sg * hq / (Mp * Hp))) * (1 + 6 * (Hp / 2) / Hp) = (-4) * sg * hq / (Mp * Hp) := by
  field_simp
  ring

end StressRelaxationInABondedViscoelastic
